import Mathlib

/-!
# Pull-in and release of a capacitive switch

A rigid conducting plate on a linear spring hangs parallel to a fixed electrode covered by a linear oxide without trapped charge. Fringe fields and adhesion are neglected, and the voltage is swept slowly with damped motion. The plate's displacement from rest towards the oxide is x, and U is the voltage across the switch. The air gap at rest is b, and w is the oxide thickness divided by its relative permittivity. Their sum is H = b + w, and their ratio is y = w/b. The constant a is the vacuum permittivity times the plate area, so the capacitance is a/(H − x). For y ≤ 2, the squared ratio of release voltage to pull-in voltage is 27y²/(4(1 + y)³).
-/

open Real

namespace PullInAndReleaseOfA

/-- At fixed voltage U, the derivative of the energy stored in the capacitor with respect to the displacement x equals the electrostatic attraction aU²/(2(H − x)²). -/
theorem deriv_field_energy_eq_attraction (x H a U : ℝ) (hx : 0 < x) (hH : 0 < H) (ha : 0 < a) (hU : 0 < U) (hne : 2 * (H - x) ≠ 0)
    (hne1 : 2 * (H - x) ^ 2 ≠ 0) :
    deriv (fun x ↦ a * U ^ 2 / (2 * (H - x))) x = a * U ^ 2 / (2 * (H - x) ^ 2) := by
  have hder : HasDerivAt (fun x ↦ a * U ^ 2 / (2 * (H - x))) _ x :=
    (hasDerivAt_const _ (a * U ^ 2)).fun_div (((hasDerivAt_id' _).const_sub H).const_mul 2) hne
  rw [hder.deriv]
  field_simp
  ring

/-- The function x(H − x)², which is proportional to the squared voltage that holds the suspended plate in equilibrium at x, has the derivative (H − x)(H − 3x) with respect to x. -/
theorem deriv_equilibrium_function (x H : ℝ) (hx : 0 < x) (hH : 0 < H) :
    deriv (fun x ↦ x * (H - x) ^ 2) x = (H - x) * (H - 3 * x) := by
  have hder : HasDerivAt (fun x ↦ x * (H - x) ^ 2) _ x :=
    (hasDerivAt_id' _).fun_mul (((hasDerivAt_id' _).const_sub H).fun_pow 2)
  rw [hder.deriv]
  ring

/-- The difference between x(b + w − x)² and its value bw² at contact is the product of x − b and the quadratic x² − (b + 2w)x + w². -/
theorem release_equation_factors_at_contact (x b w : ℝ) (hx : 0 < x) (hb : 0 < b) (hw : 0 < w) :
    x * (b + w - x) ^ 2 - b * w ^ 2 = (x - b) * (x ^ 2 - (b + 2 * w) * x + w ^ 2) := by
  ring

/-- One minus the expression 27y²/(4(1 + y)³) for the squared ratio of release to pull-in voltage equals (2 − y)²(1 + 4y)/(4(1 + y)³). -/
theorem one_sub_sq_voltage_ratio_factored (y : ℝ) (hy : 0 < y) :
    1 - 27 * y ^ 2 / (4 * (1 + y) ^ 3) = (2 - y) ^ 2 * (1 + 4 * y) / (4 * (1 + y) ^ 3) := by
  field_simp
  ring

end PullInAndReleaseOfA
